import Mathlib

/-!
# Seed selectivity for an array of pads: scaling with array size and the selectivity index

Point seeds land independently, with uniform mean density n_p on M pads of area A each and n_b on a blocked area B per pad. The seed selectivity is S = n_p/n_b. The chance of any unseeded pad must be at most ε (0 < ε < 1), and the expected number of seeds on the whole blocked area at most f. With a suitable dose, S₁ = M B ln(M/ε)/(A f) is a sufficient selectivity.

In the first theorem, x is the pad number M, treated as a real variable, y is ε, and log is the natural logarithm. Thus x * log (x / y) is S₁ without the constant factor B/(A f), and deriv differentiates with respect to M at fixed ε. In the second theorem, x is S, and (x − 1)/(x + 1) is the selectivity index σ = (n_p − n_b)/(n_p + n_b).
-/

open Real

namespace SeedSelectivityForAnArrayOf

/-- For positive M and ε with ln(M/ε) ≠ 0, the function M ln(M/ε), to which the sufficient selectivity S₁ is proportional at fixed f, A and B, has the double-logarithmic slope 1 + 1/ln(M/ε). This slope is M times its derivative with respect to M, divided by its value. -/
theorem log_derivative_of_sufficient_selectivity_in_pad_number (x y : ℝ) (hx : 0 < x) (hy : 0 < y) (hne : x * log (x / y) ≠ 0) (hne1 : log (x / y) ≠ 0) :
    x * deriv (fun x ↦ x * log (x / y)) x / (x * log (x / y)) = 1 + 1 / log (x / y) := by
  have hder : HasDerivAt (fun x ↦ x * log (x / y)) _ x :=
    (hasDerivAt_id' _).fun_mul (((hasDerivAt_id' _).div_const y).log (by positivity))
  rw [hder.deriv]
  field_simp

/-- For a positive seed selectivity S, the selectivity index σ = (S − 1)/(S + 1) satisfies 1 − σ = 2/(S + 1). -/
theorem one_sub_selectivity_index_eq_two_div_selectivity_add_one (x : ℝ) (hx : 0 < x) :
    1 - (x - 1) / (x + 1) = 2 / (x + 1) := by
  field_simp
  ring

end SeedSelectivityForAnArrayOf
